import Mathlib

/-!
# Erbium with cooperative upconversion: pump rate for transparency

Identical erbium ions of density N in a silicon nitride waveguide are pumped uniformly, at rate R per ground-state ion, into an emitting level of lifetime T. Higher levels empty into it instantly; signal-induced transitions are neglected. Cooperative upconversion removes two ions from this level and returns one, so the gross loss coefficient G is twice the net coefficient C. The steady excited density n2 is the positive root of R(N−n2) = n2/T + C·n2², and a = R+1/T. With equal absorption and emission cross sections, transparency means n2 = N/2, reached at pump rate Rt = 1/T+CN/2. Mistakenly doubling the net loss gives Rw = 1/T+CN. The ratio of upconversion loss to ordinary decay at transparency is u = CNT/2. In the decay theorem, N instead denotes the initial excited density, and dec the excited density at time t after pump switch-off.
-/

open Real

namespace ErbiumWithCooperativeUpconversionPumpRate

/-- At the wrong pump rate Rw = 1/T + CN and excited density N/2, pumping minus ordinary decay minus net upconversion loss equals CN²/4. -/
theorem net_filling_rate_at_half_population_with_wrong_pump_rate (C N T Rw : ℝ) (hC : 0 < C) (hN : 0 < N) (hT : 0 < T) (eRw : Rw = 1 / T + C * N) :
    Rw * (N - N / 2) - N / (2 * T) - C * (N / 2) ^ 2 = C * N ^ 2 / 4 := by
  subst eRw
  ring

/-- At fixed N, C and T, the derivative of the steady excited density n2 with respect to the pump rate R is (N − n2)/(R + 1/T + 2C·n2). -/
theorem steady_excited_density_deriv_pump_rate (R C N T a n2 : ℝ) (hR : 0 < R) (hC : 0 < C) (hN : 0 < N) (hT : 0 < T)
    (hne : R + 1 / T + 2 * C * n2 ≠ 0) (ea : a = R + 1 / T)
    (en2 : n2 = ((-a) + √(a ^ 2 + 4 * C * R * N)) / (2 * C)) :
    deriv (fun R ↦ ((-(R + 1 / T)) + √((R + 1 / T) ^ 2 + 4 * C * R * N)) / (2 * C)) R = (N - n2) / (R + 1 / T + 2 * C * n2) := by
  subst en2 ea
  have hder : HasDerivAt (fun R ↦ ((-(R + 1 / T)) + √((R + 1 / T) ^ 2 + 4 * C * R * N)) / (2 * C)) _ R :=
    (((hasDerivAt_id' _).add_const (1 / T)).fun_neg.fun_add (((((hasDerivAt_id' _).add_const (1 / T)).fun_pow 2).fun_add (((hasDerivAt_id' _).const_mul (4 * C)).mul_const N)).sqrt (by positivity))).div_const (2 * C)
  rw [hder.deriv]
  grind

/-- With C = G/2, the formula for the steady excited density becomes (−a + √(a² + 2GRN))/G, where a = R + 1/T. -/
theorem steady_excited_density_in_gross_notation (R N T G a : ℝ) (hR : 0 < R) (hN : 0 < N) (hT : 0 < T) (hG : 0 < G) (ea : a = R + 1 / T) :
    ((-(R + 1 / T)) + √((R + 1 / T) ^ 2 + 4 * (G / 2) * R * N)) / (2 * (G / 2)) = ((-a) + √(a ^ 2 + 2 * G * R * N)) / G := by
  subst ea
  ring

/-- The ratio of the wrong pump rate Rw = 1/T + CN to the transparency rate Rt = 1/T + CN/2 is 1 + u/(1 + u), where u = CNT/2. -/
theorem ratio_of_wrong_to_correct_transparency_rate (C N T Rt Rw u : ℝ) (hC : 0 < C) (hN : 0 < N) (hT : 0 < T) (eRt : Rt = 1 / T + C * N / 2)
    (eRw : Rw = 1 / T + C * N) (eu : u = C * N * T / 2) :
    Rw / Rt = 1 + u / (1 + u) := by
  subst eu eRw eRt
  field_simp
  ring

/-- For t > 0, the decay curve dec = N·exp(−t/T)/(1 + CNT(1 − exp(−t/T))), with N the initial excited density, satisfies the rate equation without pump, d(dec)/dt = −dec/T − C·dec². -/
theorem decay_curve_satisfies_unpumped_rate_equation (C N T t dec : ℝ) (hC : 0 < C) (hN : 0 < N) (hT : 0 < T) (ht : 0 < t)
    (hne : 1 + C * N * T * (1 - exp ((-t) / T)) ≠ 0)
    (edec : dec = N * exp ((-t) / T) / (1 + C * N * T * (1 - exp ((-t) / T)))) :
    deriv (fun t ↦ N * exp ((-t) / T) / (1 + C * N * T * (1 - exp ((-t) / T)))) t = (-dec) / T - C * dec ^ 2 := by
  subst edec
  have hder : HasDerivAt (fun t ↦ N * exp ((-t) / T) / (1 + C * N * T * (1 - exp ((-t) / T)))) _ t :=
    (((hasDerivAt_id' _).fun_neg.div_const T).exp.const_mul N).fun_div (((((hasDerivAt_id' _).fun_neg.div_const T).exp.const_sub 1).const_mul (C * N * T)).const_add 1) hne
  rw [hder.deriv]
  grind

end ErbiumWithCooperativeUpconversionPumpRate
